import Mathlib

/-!
# The electron–hole ladder at zero wave vector in a fully polarised Hubbard ferromagnet

Consider the Hubbard model at zero temperature, with on-site repulsion U > 0 and a ground state assumed to hold n electrons per site, all with spin up. In the Hartree–Fock approximation, the empty minority band lies above the majority band by the exchange splitting Δ = U·n. Repeated scattering of a minority electron and a majority hole with total energy Om sums to the ladder T = U/(1 − U·χ₀), where χ₀ is the propagator of the electron–hole pair. At zero total wave vector, χ₀ = n/(Δ − Om). These expressions are taken as premises, and the theorems rearrange T algebraically. The dimensionless factor lam rescales the splitting inside χ₀ from U·n to lam·U·n, so lam = 1 is the Hartree–Fock value. U, n, Om and lam are taken positive, and all denominators nonzero.
-/

open Real

namespace TheElectronHoleLadderAtZero

/-- At zero wave vector and with exchange splitting U·n, the ladder equals U − U²·n/Om: the constant U plus a magnon term with its pole at zero energy. -/
theorem ladder_at_zero_wave_vector_eq_gapless_pole_form (U n Om : ℝ) (hU : 0 < U) (hn : 0 < n) (hOm : 0 < Om)
    (hne : 1 - U * n / (U * n - Om) ≠ 0) (hne1 : U * n - Om ≠ 0) :
    U / (1 - U * n / (U * n - Om)) = U - U ^ 2 * n / Om := by
  grind

/-- With the splitting in the pair propagator replaced by lam·U·n, the ladder at zero wave vector equals U + U²·n/((lam − 1)·U·n − Om): the constant U plus a term with its pole at the energy (lam − 1)·U·n. -/
theorem ladder_with_rescaled_splitting_eq_shifted_pole_form (U n Om lam : ℝ) (hU : 0 < U) (hn : 0 < n) (hOm : 0 < Om) (hlam : 0 < lam)
    (hne : 1 - U * n / (lam * U * n - Om) ≠ 0) (hne1 : lam * U * n - Om ≠ 0)
    (hne2 : (lam - 1) * U * n - Om ≠ 0) :
    U / (1 - U * n / (lam * U * n - Om)) = U + U ^ 2 * n / ((lam - 1) * U * n - Om) := by
  grind

end TheElectronHoleLadderAtZero
